import Mathlib

/-!
# Relaxation gettering: diffusion to sinks, cooling schedule and isothermal hold

Dissolved metal in a wafer precipitates by steady diffusion, without barriers, at fixed, dilute spherical sinks of radius aa. Cb is the mean dissolved concentration, Ce the solubility, Dd the diffusivity, rr the distance from a sink's centre, tt time. Diffusivity and solubility follow Arrhenius laws in bb = 1/kT, with migration energy Ea and enthalpy of solution Hb respectively. The precipitation rate is (concentration − solubility)/τ, with relaxation time τ ∝ 1/Dd.

In the rate's derivative with respect to bb, Ce instead denotes the solubility's Arrhenius prefactor. In the cooling schedule, bb is the initial 1/kT, and tz is (Ea+Hb)/Ea times the initial τ. In a hold (constant temperature), Cb is the initial concentration and tz is τ. Finally, gs = Ea/Hb, and xs is the best hold's duration divided by τ.
-/

open Real

namespace RelaxationGetteringDiffusionToSinksCooling

/-- The concentration profile Cb − (Cb − Ce)·aa/rr around a sink equals the solubility Ce at the sink surface rr = aa. -/
theorem profile_equals_solubility_at_sink_surface (aa Cb Ce : ℝ) (haa : 0 < aa) (hCb : 0 < Cb) (hCe : 0 < Ce) :
    Cb - (Cb - Ce) * aa / aa = Ce := by
  field_simp
  ring

/-- For the profile Cb − (Cb − Ce)·aa/rr, the number of atoms diffusing inward per unit time through a sphere of radius rr is 4π·aa·Dd·(Cb − Ce), whatever the radius. -/
theorem inward_diffusion_current_independent_of_radius (rr aa Cb Ce Dd : ℝ) (hrr : 0 < rr) (haa : 0 < aa) (hCb : 0 < Cb) (hCe : 0 < Ce)
    (hDd : 0 < Dd) :
    4 * π * rr ^ 2 * Dd * deriv (fun rr ↦ Cb - (Cb - Ce) * aa / rr) rr = 4 * π * aa * Dd * (Cb - Ce) := by
  have hder : HasDerivAt (fun rr ↦ Cb - (Cb - Ce) * aa / rr) _ rr :=
    ((hasDerivAt_const _ ((Cb - Ce) * aa)).fun_div (hasDerivAt_id' _) (by positivity)).const_sub Cb
  rw [hder.deriv]
  field_simp
  ring

/-- Up to a constant factor, the precipitation rate is exp(−Ea·bb)·(Cb − Ce·exp(−Hb·bb)), where Ce is the solubility prefactor. At fixed Cb, the derivative of this expression with respect to bb = 1/kT is exp(−Ea·bb)·((Ea + Hb)·Ce·exp(−Hb·bb) − Ea·Cb). -/
theorem precipitation_rate_derivative_in_inverse_temperature (Cb Ce Ea Hb bb : ℝ) (hCb : 0 < Cb) (hCe : 0 < Ce) (hEa : 0 < Ea) (hHb : 0 < Hb)
    (hbb : 0 < bb) :
    deriv (fun bb ↦ exp ((-Ea) * bb) * (Cb - Ce * exp ((-Hb) * bb))) bb = exp ((-Ea) * bb) * ((Ea + Hb) * Ce * exp ((-Hb) * bb) - Ea * Cb) := by
  have hder : HasDerivAt (fun bb ↦ exp ((-Ea) * bb) * (Cb - Ce * exp ((-Hb) * bb))) _ bb :=
    ((hasDerivAt_id' _).const_mul (-Ea)).exp.fun_mul ((((hasDerivAt_id' _).const_mul (-Hb)).exp.const_mul Ce).const_sub Cb)
  rw [hder.deriv]
  ring

/-- On the cooling schedule 1/kT = bb + ln(1 + tt/tz)/Ea, the time derivative of kT is −(kT)²/(Ea·(tt + tz)). -/
theorem cooling_rate_of_logarithmic_schedule (Ea bb tt tz : ℝ) (hEa : 0 < Ea) (hbb : 0 < bb) (htt : 0 < tt) (htz : 0 < tz)
    (hne : bb + log (1 + tt / tz) / Ea ≠ 0) :
    deriv (fun tt ↦ 1 / (bb + log (1 + tt / tz) / Ea)) tt = (-(1 / (bb + log (1 + tt / tz) / Ea)) ^ 2) / (Ea * (tt + tz)) := by
  have hder : HasDerivAt (fun tt ↦ 1 / (bb + log (1 + tt / tz) / Ea)) _ tt :=
    (hasDerivAt_const _ 1).fun_div ((((((hasDerivAt_id' _).div_const tz).const_add 1).log (by positivity)).div_const Ea).const_add bb) hne
  rw [hder.deriv]
  field_simp
  ring

/-- The concentration C = Ce + (Cb − Ce)·exp(−tt/tz) satisfies the rate equation of a hold: its time derivative is −(C − Ce)/tz. -/
theorem exponential_decay_solves_hold_rate_equation (Cb Ce tt tz : ℝ) (hCb : 0 < Cb) (hCe : 0 < Ce) (htt : 0 < tt) (htz : 0 < tz) :
    deriv (fun tt ↦ Ce + (Cb - Ce) * exp ((-tt) / tz)) tt = (-(Ce + (Cb - Ce) * exp ((-tt) / tz) - Ce)) / tz := by
  have hder : HasDerivAt (fun tt ↦ Ce + (Cb - Ce) * exp ((-tt) / tz)) _ tt :=
    (((hasDerivAt_id' _).fun_neg.div_const tz).exp.const_mul (Cb - Ce)).const_add Ce
  rw [hder.deriv]
  ring

/-- Let s, the solubility divided by the initial concentration, take the value gs·xs/(gs·xs + exp(xs) − 1), taken as given for the best hold. Then the fraction of metal left dissolved, s + (1 − s)·exp(−xs), equals (gs·xs + 1 − exp(−xs))/(gs·xs + exp(xs) − 1). -/
theorem residual_fraction_at_best_hold_solubility (gs xs : ℝ) (hgs : 0 < gs) (hxs : 0 < xs) (hne : gs * xs + exp xs - 1 ≠ 0) :
    gs * xs / (gs * xs + exp xs - 1) + (1 - gs * xs / (gs * xs + exp xs - 1)) * exp (-xs) = (gs * xs + 1 - exp (-xs)) / (gs * xs + exp xs - 1) := by
  simp only [Real.exp_add, Real.exp_sub, Real.exp_neg]
  field_simp
  ring

end RelaxationGetteringDiffusionToSinksCooling
